import Mathlib

/-!
# Tin shell limit for converting a powder of tin-coated silver cores to Ag₃Sn

Silver cores of number-mean radius R₀ carry tin shells of common thickness s. All tin is to become Ag₃Sn; particles share tin but exchange no atoms with their surroundings. For the thickest permitted shell, the mean shell volume equals q times the mean core volume, where q = V_Sn/(3V_Ag) and V_Sn, V_Ag are volumes per atom. Volumes below are in units of (4π/3)R₀³.

The symbol p is the relative standard deviation of the core radii. The first two theorems take equally many cores of radii R₀(1−p) and R₀(1+p). In the first, a is s/R₀. In the third, a is the largest permitted s/R₀ for equal cores, so q = 3a+3a²+a³. Expanding the volume balance for a symmetric spread as s/R₀ ≈ a+u₁p² gives u₁ = (q−a)/(1+a)², which is taken as given.
-/

open Real

namespace TinShellLimitForConvertingA

/-- For equally many cores of relative radii 1 − p and 1 + p, each with a shell of relative thickness a, the mean tin shell volume is a³ + 3a² + 3(1 + p²)a. -/
theorem mean_shell_volume_of_two_size_powder (a p : ℝ) (ha : 0 < a) (hp : 0 < p) :
    ((1 - p + a) ^ 3 - (1 - p) ^ 3 + (1 + p + a) ^ 3 - (1 + p) ^ 3) / 2 = a ^ 3 + 3 * a ^ 2 + 3 * (1 + p ^ 2) * a := by
  ring

/-- For equally many cores of relative radii 1 − p and 1 + p, the mean silver core volume is 1 + 3p². -/
theorem mean_core_volume_of_two_size_powder (p : ℝ) (hp : 0 < p) :
    ((1 - p) ^ 3 + (1 + p) ^ 3) / 2 = 1 + 3 * p ^ 2 := by
  ring

/-- With q = 3a + 3a² + a³, where a > 0 is the relative shell limit for equal cores, the coefficient (q − a)/(1 + a)² of p² in the expanded limit equals a(2 + a)/(1 + a). -/
theorem spread_coefficient_in_terms_of_equal_core_limit (a : ℝ) (ha : 0 < a) :
    (3 * a + 3 * a ^ 2 + a ^ 3 - a) / (1 + a) ^ 2 = a * (2 + a) / (1 + a) := by
  field_simp
  ring

end TinShellLimitForConvertingA
